import Mathlib

/-!
# Dissociative O₂ adsorption on a Bethe lattice: outward bond count and fast-hopping rate law

O₂ dissociates irreversibly on adjacent empty pairs of metal sites. The sites form a Bethe lattice, an infinite tree in which each site has z neighbours. The theorems take z as a real number, z = 2 + d, where d > 0 is the excess over the two neighbours of a linear row. A connected cluster of n sites has n − 1 internal bonds, and its other bonds point outward; n is also taken as a positive real number.

Each empty pair fills independently at a constant rate k, and tau = k·t is the dimensionless dose after a pulse time t. P₁ is the fraction of empty sites and P₂ the probability that an adjacent pair is empty, so dP₁/dtau = −z·P₂. In the fast-hopping limit, O atoms are assumed to randomise between adsorption events, which gives P₂ = P₁².
-/

open Real

namespace DissociativeOAdsorptionOnABethe

/-- For a cluster of n sites, the outward bond count n·z − 2(n − 1), which is all bond ends less two for each internal bond, equals n(z − 2) + 2. -/
theorem cluster_outward_bond_count_identity (d n z : ℝ) (hd : 0 < d) (hn : 0 < n) (ez : z = 2 + d) :
    n * z - 2 * (n - 1) = n * (z - 2) + 2 := by
  subst ez
  ring

/-- For z = 2 + d > 2 and dose tau > 0, the empty fraction P₁ = 1/(1 + z·tau) satisfies the fast-hopping rate equation dP₁/dtau = −z·P₁². -/
theorem fast_hopping_empty_fraction_satisfies_rate_equation (d tau z : ℝ) (hd : 0 < d) (htau : 0 < tau) (ez : z = 2 + d) :
    deriv (fun tau ↦ 1 / (1 + (2 + d) * tau)) tau = (-z) * (1 / (1 + z * tau)) ^ 2 := by
  subst ez
  have hder : HasDerivAt (fun tau ↦ 1 / (1 + (2 + d) * tau)) _ tau :=
    (hasDerivAt_const _ 1).fun_div (((hasDerivAt_id' _).const_mul (2 + d)).const_add 1) (by positivity)
  rw [hder.deriv]
  field_simp
  ring

end DissociativeOAdsorptionOnABethe
